import Mathlib

/-!
# Drift region with alternating semiconductor and insulator pillars

A vertical drift region consists of alternating n-type semiconductor pillars (width a, permittivity es, donor density Nd) and insulator pillars (width b, permittivity ek). The permittivities are absolute, and q is the elementary charge. In the off state the semiconductor is fully depleted with all donors ionised, and the insulator and its interfaces carry no charge. The potential is taken as a longitudinal part plus a lateral part, which is quadratic in x within each pillar; x is the lateral coordinate from the centre of a semiconductor pillar. The longitudinal field falls with distance from the blocking junction at the constant rate slope = q·Nd·a/(es·a + ek·b). At breakdown, r is the field at the drain end divided by the critical field, which is reached at the junction. For fixed breakdown voltage, critical field, mobility and effective permittivity, the specific on-resistance is proportional to 1/((1 + r)²(1 − r)).
-/

open Real

namespace DriftRegionWithAlternatingSemiconductorAnd

/-- The lateral field that follows from the quadratic potential in the semiconductor is ek·b·slope/(2·es) at the interface x = a/2. -/
theorem lateral_field_in_semiconductor_at_interface (a b es ek q Nd slope : ℝ) (ha : 0 < a) (hb : 0 < b) (hes : 0 < es) (hek : 0 < ek)
    (hq : 0 < q) (hNd : 0 < Nd) (eslope : slope = q * Nd * a / (es * a + ek * b)) :
    -deriv (fun x ↦ (-ek) * b * (q * Nd * a / (es * a + ek * b)) * x ^ 2 / (2 * es * a)) (a / 2) = ek * b * slope / (2 * es) := by
  subst eslope
  have hder : HasDerivAt (fun x ↦ (-ek) * b * (q * Nd * a / (es * a + ek * b)) * x ^ 2 / (2 * es * a)) _ (a / 2) :=
    (((hasDerivAt_id' _).fun_pow 2).const_mul ((-ek) * b * (q * Nd * a / (es * a + ek * b)))).div_const (2 * es * a)
  rw [hder.deriv]
  field_simp
  ring

/-- The derivative of the factor (1 + r)²(1 − r) with respect to the field ratio r is (1 + r)(1 − 3r), for positive r. -/
theorem deriv_inverse_resistance_factor (r : ℝ) (hr : 0 < r) :
    deriv (fun r ↦ (1 + r) ^ 2 * (1 - r)) r = (1 + r) * (1 - 3 * r) := by
  have hder : HasDerivAt (fun r ↦ (1 + r) ^ 2 * (1 - r)) _ r :=
    (((hasDerivAt_id' _).const_add 1).fun_pow 2).fun_mul ((hasDerivAt_id' _).const_sub 1)
  rw [hder.deriv]
  ring

/-- The derivative of the width-weighted mean permittivity (es·a + ek·b)/(a + b) with respect to the insulator width b, at fixed a, is a·(ek − es)/(a + b)². -/
theorem deriv_effective_permittivity_insulator_width (a b es ek : ℝ) (ha : 0 < a) (hb : 0 < b) (hes : 0 < es) (hek : 0 < ek) :
    deriv (fun b ↦ (es * a + ek * b) / (a + b)) b = a * (ek - es) / (a + b) ^ 2 := by
  have hder : HasDerivAt (fun b ↦ (es * a + ek * b) / (a + b)) _ b :=
    (((hasDerivAt_id' _).const_mul ek).const_add (es * a)).fun_div ((hasDerivAt_id' _).const_add a) (by positivity)
  rw [hder.deriv]
  ring

end DriftRegionWithAlternatingSemiconductorAnd
